import Mathlib

/-!
# Bond shortening and rigid atomic cores in the bond-charge model

The bond-charge model describes a molecule AB by positive charges at the nuclei and a compensating negative charge between them. Atoms A and B have covalent radii rA, rB and electronegativities chiA, chiB; their homonuclear charges are chiA·rA and chiB·rB. In AB the total positive charge Q = chiA·rA + chiB·rB is conserved, and the electronegativities (charge divided by distance to the bond charge) equalise, raising A's charge by d and lowering B's by d.

If the whole atom scales inversely with its charge q, the radius of A (its distance to the bond charge) is rA·chiA·rA/q, and likewise for B. The bond is then shorter than rA + rB by D = rA·rB·(√chiB − √chiA)²/Q. If instead a fraction fA of the covalent radius is a rigid core, the radius of A is rA·(fA + (1 − fA)·chiA·rA/q).
-/

open Real

namespace BondShorteningAndRigidAtomicCores

/-- At fixed rA, rB and chiA, the derivative of the bond shortening D with respect to chiB, including the dependence of Q on chiB, vanishes at chiB = chiA. -/
theorem shortening_has_zero_slope_at_equal_electronegativities (rA rB chiA : ℝ) (hrA : 0 < rA) (hrB : 0 < rB) (hchiA : 0 < chiA) :
    deriv (fun chiB ↦ rA * rB * (√chiB - √chiA) ^ 2 / (chiA * rA + chiB * rB)) chiA + 1 = 1 := by
  have hder : HasDerivAt (fun chiB ↦ rA * rB * (√chiB - √chiA) ^ 2 / (chiA * rA + chiB * rB)) _ chiA :=
    (((((hasDerivAt_id' _).sqrt (by positivity)).sub_const (√chiA)).fun_pow 2).const_mul (rA * rB)).fun_div (((hasDerivAt_id' _).mul_const rB).const_add (chiA * rA)) (by positivity)
  rw [hder.deriv]
  ring

/-- If the whole atom scales, the derivative of the radius of A with respect to its charge q is −1/chiA at the homonuclear charge q = chiA·rA, whatever the covalent radius. -/
theorem radius_slope_when_whole_atom_scales (rA chiA : ℝ) (hrA : 0 < rA) (hchiA : 0 < chiA) :
    deriv (fun q ↦ rA * chiA * rA / q) (chiA * rA) = (-1) / chiA := by
  have hder : HasDerivAt (fun q ↦ rA * chiA * rA / q) _ (chiA * rA) :=
    (hasDerivAt_const _ (rA * chiA * rA)).fun_div (hasDerivAt_id' _) (by positivity)
  rw [hder.deriv]
  field_simp
  ring

/-- The change in bond length linear in the transferred charge d, −d·(1/chiA − 1/chiB), equals −d·(chiB − chiA)/(chiA·chiB). -/
theorem linear_length_change_in_terms_of_electronegativity_difference (chiA chiB d : ℝ) (hchiA : 0 < chiA) (hchiB : 0 < chiB) (hd : 0 < d) :
    (-d) * (1 / chiA - 1 / chiB) = (-d) * (chiB - chiA) / (chiA * chiB) := by
  field_simp

/-- With a rigid core fraction fA, the derivative of the radius of A with respect to its charge q is −(1 − fA)/chiA at the homonuclear charge q = chiA·rA. -/
theorem radius_slope_with_rigid_core (rA chiA fA : ℝ) (hrA : 0 < rA) (hchiA : 0 < chiA) (hfA : 0 < fA) :
    deriv (fun q ↦ rA * (fA + (1 - fA) * chiA * rA / q)) (chiA * rA) = (-(1 - fA)) / chiA := by
  have hder : HasDerivAt (fun q ↦ rA * (fA + (1 - fA) * chiA * rA / q)) _ (chiA * rA) :=
    (((hasDerivAt_const _ ((1 - fA) * chiA * rA)).fun_div (hasDerivAt_id' _) (by positivity)).const_add fA).const_mul rA
  rw [hder.deriv]
  field_simp
  ring

end BondShorteningAndRigidAtomicCores
